import Mathlib

/-!
# Overlay potentiometer: liner area and a via of finite length

A damascene bar fills a trench of width w and depth d, with a liner of thickness t on its floor and both walls. The bar is ohmic and isothermal, with uniform resistance r per unit length. It carries a constant current J from point tap A to point tap B, a distance L apart. A via M of length a is centred at displacement x from their midpoint, positive towards B. Contact resistances RP and RQ join M to the bar at the via edges facing A and B, respectively. The voltmeter draws no current.

With Rsum = r·a + RP + RQ, the current shunted through the via is ivia = J·r·a/Rsum. The voltages from A to M and from M to B are taken as U1 = J·r·((L − a)/2 + x) + ivia·RP and U2 = J·r·((L − a)/2 − x) + ivia·RQ. The length del5 is r·a²/Rsum.
-/

open Real

namespace OverlayPotentiometerLinerAreaAndA

/-- In cross-section, the liner's floor strip w·t and its two wall strips, each t·(d − t), add up to the trench area w·d minus the core area (w − 2t)·(d − t). -/
theorem liner_area_eq_trench_area_sub_core_area (w d t : ℝ) (hw : 0 < w) (hd : 0 < d) (ht : 0 < t) :
    w * t + 2 * t * (d - t) = w * d - (w - 2 * t) * (d - t) := by
  ring

/-- With a via of finite length, the two readings add up to J·r·(L − del5), the voltage drop along a bar whose length L is shortened by del5. -/
theorem sum_of_readings_eq_drop_over_shortened_length (L r J a RP RQ x Rsum ivia U1 U2 del5 : ℝ) (hL : 0 < L) (hr : 0 < r) (hJ : 0 < J)
    (ha : 0 < a) (hRP : 0 < RP) (hRQ : 0 < RQ) (eRsum : Rsum = r * a + RP + RQ)
    (eivia : ivia = J * r * a / Rsum) (eU1 : U1 = J * r * ((L - a) / 2 + x) + ivia * RP)
    (eU2 : U2 = J * r * ((L - a) / 2 - x) + ivia * RQ) (edel5 : del5 = r * a ^ 2 / Rsum) :
    U1 + U2 = J * r * (L - del5) := by
  subst edel5 eU2 eU1 eivia eRsum
  field_simp
  ring

/-- The via length a minus the shortening del5 equals a times (RP + RQ)/Rsum, the contacts' share of the resistance Rsum. -/
theorem via_length_sub_shortening_eq_contact_fraction_of_length (r a RP RQ Rsum del5 : ℝ) (hr : 0 < r) (ha : 0 < a) (hRP : 0 < RP) (hRQ : 0 < RQ)
    (eRsum : Rsum = r * a + RP + RQ) (edel5 : del5 = r * a ^ 2 / Rsum) :
    a - del5 = a * (RP + RQ) / Rsum := by
  subst edel5 eRsum
  field_simp
  ring

end OverlayPotentiometerLinerAreaAndA
